import Mathlib

/-!
# Trench wall flux and via wall view factor in film deposition

Atoms with a cosine angular distribution enter a feature with vertical walls and a flat floor and fly in straight lines without collisions. The feature is a round via or an infinitely long trench. Lengths are in units of the via diameter or trench width. If sticking is incomplete, atoms re-emitted from the walls add to the coverage at the floor centre.

For the trench, x is the depth below the mouth, and gt is the direct flux on the wall at that depth divided by the flux entering the mouth. For the via, u is the height above the floor, and kv is the view factor, per unit height, of the wall band at that height seen from the floor centre. The expressions for gt and kv are taken as hypotheses.
-/

open Real

namespace TrenchWallFluxAndViaWall

/-- For depth x > 0, the derivative of −(√(1 + x²) − x)/2 with respect to x equals the direct flux on the trench wall, gt = (1 − x/√(1 + x²))/2. -/
theorem trench_wall_direct_flux_antiderivative (x gt : ℝ) (hx : 0 < x) (egt : gt = (1 - x / √(1 + x ^ 2)) / 2) :
    deriv (fun x ↦ (-(√(1 + x ^ 2) - x)) / 2) x = gt := by
  subst egt
  have hder : HasDerivAt (fun x ↦ (-(√(1 + x ^ 2) - x)) / 2) _ x :=
    (((((hasDerivAt_id' _).fun_pow 2).const_add 1).sqrt (by positivity)).fun_sub (hasDerivAt_id' _)).fun_neg.div_const 2
  rw [hder.deriv]
  ring

/-- For height u > 0, the view factor per unit height of the via wall, kv = 8u/(1 + 4u²)², can also be written as (u/2)/(u² + 1/4)². -/
theorem via_wall_view_factor_density_equivalent_form (u kv : ℝ) (hu : 0 < u) (ekv : kv = 8 * u / (1 + 4 * u ^ 2) ^ 2) :
    u / 2 / (u ^ 2 + 1 / 4) ^ 2 = kv := by
  subst ekv
  field_simp
  ring

end TrenchWallFluxAndViaWall
